import Mathlib

/-!
# Squeeze film under a circular coupon sinking onto a flooded polishing pad

A circular coupon of radius Rs sinks, without rotation, onto a flooded pad under constant load, at mean pressure Ps above ambient. Both are rigid, smooth, impermeable and parallel. The gap hh, much smaller than Rs, is filled with incompressible Newtonian slurry of viscosity eta and density rhos that does not slip at the walls. Inertia is neglected, and the rim is at ambient pressure.

Here r is the distance from the axis, z the height above the pad, Vs = −d(hh)/dt the sinking speed, and us the slurry's radial velocity. Three results of thin-film theory are taken as given: the film pressure above ambient, p(r) = 3·eta·Vs·(Rs² − r²)/hh³; the velocity us = 3·Vs·r·z·(hh − z)/hh³; and Vlaw = 2·Ps·hh³/(3·eta·Rs²), the sinking speed at which the film carries the load.
-/

open Real

namespace SqueezeFilmUnderACircularCoupon

/-- The derivative of the film pressure p(r) with respect to r is −6·eta·Vs·r/hh³. -/
theorem radial_gradient_of_film_pressure (r hh Rs eta Vs : ℝ) (hr : 0 < r) (hhh : 0 < hh) (hRs : 0 < Rs) (heta : 0 < eta)
    (hVs : 0 < Vs) :
    deriv (fun r ↦ 3 * eta * Vs * (Rs ^ 2 - r ^ 2) / hh ^ 3) r = (-6) * eta * Vs * r / hh ^ 3 := by
  have hder : HasDerivAt (fun r ↦ 3 * eta * Vs * (Rs ^ 2 - r ^ 2) / hh ^ 3) _ r :=
    ((((hasDerivAt_id' _).fun_pow 2).const_sub (Rs ^ 2)).const_mul (3 * eta * Vs)).div_const (hh ^ 3)
  rw [hder.deriv]
  ring

/-- The radial velocity us equals −z·(hh − z)/(2·eta) times the radial gradient dp/dr of the film pressure. -/
theorem radial_velocity_in_terms_of_pressure_gradient (r z hh Rs eta Vs us : ℝ) (hr : 0 < r) (hz : 0 < z) (hhh : 0 < hh) (hRs : 0 < Rs)
    (heta : 0 < eta) (hVs : 0 < Vs) (eus : us = 3 * Vs * r * z * (hh - z) / hh ^ 3) :
    us = (-z) * (hh - z) / (2 * eta) * deriv (fun r ↦ 3 * eta * Vs * (Rs ^ 2 - r ^ 2) / hh ^ 3) r := by
  subst eus
  have hder : HasDerivAt (fun r ↦ 3 * eta * Vs * (Rs ^ 2 - r ^ 2) / hh ^ 3) _ r :=
    ((((hasDerivAt_id' _).fun_pow 2).const_sub (Rs ^ 2)).const_mul (3 * eta * Vs)).div_const (hh ^ 3)
  rw [hder.deriv]
  field_simp
  ring

/-- At the sinking speed Vlaw, the film pressure is the parabola 2·Ps·(1 − r²/Rs²), which contains neither the gap nor the viscosity. -/
theorem film_pressure_profile_at_constant_load (r hh Rs eta Ps Vlaw : ℝ) (hr : 0 < r) (hhh : 0 < hh) (hRs : 0 < Rs) (heta : 0 < eta)
    (hPs : 0 < Ps) (eVlaw : Vlaw = 2 * Ps * hh ^ 3 / (3 * eta * Rs ^ 2)) :
    3 * eta * Vlaw * (Rs ^ 2 - r ^ 2) / hh ^ 3 = 2 * Ps * (1 - r ^ 2 / Rs ^ 2) := by
  subst eVlaw
  field_simp

/-- At the sinking speed Vlaw, the Reynolds number of the film, rhos·Vlaw·hh/eta, equals 2·rhos·Ps·hh⁴/(3·eta²·Rs²). -/
theorem film_reynolds_number_at_constant_load (hh Rs eta Ps rhos Vlaw : ℝ) (hhh : 0 < hh) (hRs : 0 < Rs) (heta : 0 < eta)
    (hPs : 0 < Ps) (hrhos : 0 < rhos) (eVlaw : Vlaw = 2 * Ps * hh ^ 3 / (3 * eta * Rs ^ 2)) :
    rhos * Vlaw * hh / eta = 2 * rhos * Ps * hh ^ 4 / (3 * eta ^ 2 * Rs ^ 2) := by
  subst eVlaw
  ring

end SqueezeFilmUnderACircularCoupon
